import Mathlib

/-!
# Binary collisions: kinetic energy split and the Langevin effective potential

A bimolecular rate constant is the thermal average of cross section times relative speed. Motion is classical and nonrelativistic. The colliding particles have masses M1 and M2. Along one Cartesian axis, Vc is their centre-of-mass velocity and vr their relative velocity (particle 1 minus particle 2), so their velocities are Vc + M2·vr/(M1 + M2) and Vc − M1·vr/(M1 + M2).

In the Langevin model, a point ion of charge e and a neutral of isotropic polarizability volume α′ at separation r attract with potential energy −C4s/r⁴, where C4s = α′e²/(8πε₀). With collision energy En and impact parameter bi, conservation of angular momentum gives the effective radial potential En·bi²/r² − C4s/r⁴. Derivatives are taken with respect to r. The theorems assume M1, M2, Vc, vr, En, C4s and bi positive.
-/

open Real

namespace BinaryCollisionsKineticEnergySplitAnd

/-- Along one axis, the sum of the two particles' kinetic energies equals the kinetic energy of the total mass M1 + M2 moving at Vc plus that of the reduced mass M1·M2/(M1 + M2) moving at vr. -/
theorem kinetic_energy_splits_into_centre_of_mass_and_relative_parts (M1 M2 Vc vr : ℝ) (hM1 : 0 < M1) (hM2 : 0 < M2) (hVc : 0 < Vc) (hvr : 0 < vr) :
    M1 * (Vc + M2 * vr / (M1 + M2)) ^ 2 / 2 + M2 * (Vc - M1 * vr / (M1 + M2)) ^ 2 / 2 = (M1 + M2) * Vc ^ 2 / 2 + M1 * M2 / (M1 + M2) * vr ^ 2 / 2 := by
  field_simp
  ring

/-- At the separation r = √(2·C4s/(En·bi²)), the centrifugal term En·bi²/r² and the term C4s/r⁴ have equal derivatives with respect to r. That is, their difference, the effective potential, is stationary there. -/
theorem centrifugal_and_induced_dipole_forces_balance (En C4s bi : ℝ) (hEn : 0 < En) (hC4s : 0 < C4s) (hbi : 0 < bi) :
    deriv (fun r ↦ En * bi ^ 2 / r ^ 2) (√(2 * C4s / (En * bi ^ 2))) = deriv (fun r ↦ C4s / r ^ 4) (√(2 * C4s / (En * bi ^ 2))) := by
  have hder1 : HasDerivAt (fun r ↦ En * bi ^ 2 / r ^ 2) _ (√(2 * C4s / (En * bi ^ 2))) :=
    (hasDerivAt_const _ (En * bi ^ 2)).fun_div ((hasDerivAt_id' _).fun_pow 2) (by positivity)
  have hder2 : HasDerivAt (fun r ↦ C4s / r ^ 4) _ (√(2 * C4s / (En * bi ^ 2))) :=
    (hasDerivAt_const _ C4s).fun_div ((hasDerivAt_id' _).fun_pow 4) (by positivity)
  rw [hder1.deriv, hder2.deriv]
  grind

end BinaryCollisionsKineticEnergySplitAnd
